import Mathlib

/-!
# Two algebraic steps for the Ornstein–Zernike equation and Percus–Yevick hard spheres

In a homogeneous, isotropic classical fluid of number density ρ, the Ornstein–Zernike equation h = c + ρ c∗h links the total correlation function h to the direct correlation function c (∗ is convolution). With a tilde for the Fourier transform at wavenumber k, the symbol zz stands for ρc̃(k), and the equation gives ρh̃(k) = zz/(1 − zz).

For hard spheres of diameter σ, eta is the packing fraction η = πρσ³/6, and x = r/σ is the reduced distance. The core condition h = −1 for x < 1 and the Percus–Yevick closure c = 0 for x > 1 give Baxter's factor function Q(x) = a(x² − 1)/2 + b(x − 1) on 0 ≤ x ≤ 1, with a = (1 + 2η)/(1 − η)² and b = −3η/[2(1 − η)²]. These expressions are taken as given.
-/

open Real

namespace TwoAlgebraicStepsForTheOrnstein

/-- For a positive packing fraction η ≠ 1, Baxter's function a(x² − 1)/2 + b(x − 1) with the Percus–Yevick coefficients a and b takes the value Q(0) = −1/[2(1 − η)] at x = 0. -/
theorem baxter_function_at_origin (eta : ℝ) (heta : 0 < eta) (hne : (1 - eta) ^ 2 ≠ 0) (hne1 : 2 * (1 - eta) ^ 2 ≠ 0)
    (hne2 : 2 * (1 - eta) ≠ 0) :
    (1 + 2 * eta) / (1 - eta) ^ 2 * (0 ^ 2 - 1) / 2 + (-3) * eta / (2 * (1 - eta) ^ 2) * (0 - 1) = (-1) / (2 * (1 - eta)) := by
  grind

/-- Where zz = ρc̃(k) is positive and different from 1, the difference ρh̃(k) − ρc̃(k), written as zz/(1 − zz) − zz, equals zz²/(1 − zz). -/
theorem total_minus_direct_correlation_in_fourier_space (zz : ℝ) (hzz : 0 < zz) (hne : 1 - zz ≠ 0) :
    zz / (1 - zz) - zz = zz ^ 2 / (1 - zz) := by
  field_simp
  ring

end TwoAlgebraicStepsForTheOrnstein
